import Mathlib

/-!
# Wrinkle modes of a stretched annular sheet

A thin sheet forms a collar of mean radius R and radial width L, held flat at both edges and modelled as a flat strip. It has bending rigidity κ and radial tension T, and wrinkles run around the ring with height sin(πx/L) w(y). The slopes are small, and the midline has a prescribed fractional excess length ε. Tension acts on w as an elastic foundation of stiffness K = π²T/L².

With curvature counted only around the ring, a mode of n wrinkles carrying all the excess length has energy U = ε√(κK)(n²/g² + g²/n²), twice the strip-averaged energy per area. Here g = R(K/κ)^(1/4), and n1 and n2 are two values of n. In the second theorem, q is the wavenumber around the ring and p = π/L. There (q² + p²)²/q² is the bending part of U per unit of excess length, divided by κ, with curvature counted in both directions.
-/

open Real

namespace WrinkleModesOfAStretchedAnnular

/-- The energy U of the mode with n1 wrinkles minus that of the mode with n2 wrinkles, in units of ε√(κK), equals n1² − n2² times the factor 1/g² − g²/(n1² n2²). -/
theorem wrinkle_mode_energy_difference_factored (n1 n2 g : ℝ) (hn1 : 0 < n1) (hn2 : 0 < n2) (hg : 0 < g) :
    n1 ^ 2 / g ^ 2 + g ^ 2 / n1 ^ 2 - n2 ^ 2 / g ^ 2 - g ^ 2 / n2 ^ 2 = (n1 ^ 2 - n2 ^ 2) * (1 / g ^ 2 - g ^ 2 / (n1 ^ 2 * n2 ^ 2)) := by
  field_simp
  ring

/-- The bending cost per unit of excess length, divided by κ, is the sum of q², the term 2p², which does not depend on the wavenumber q, and p⁴/q². -/
theorem biaxial_bending_cost_expansion (q p : ℝ) (hq : 0 < q) (hp : 0 < p) :
    (q ^ 2 + p ^ 2) ^ 2 / q ^ 2 = q ^ 2 + 2 * p ^ 2 + p ^ 4 / q ^ 2 := by
  field_simp
  ring

end WrinkleModesOfAStretchedAnnular
